import Mathlib

/-!
# Nitridant diffusion and capture in an oxide film on silicon

A silicon wafer with a SiO₂ film is annealed in NH₃. One mobile NH₃-derived species, the nitridant, diffuses through the oxide in one dimension and in steady state. It is captured irreversibly in the bulk and consumed at the Si–SiO₂ interface, both by first-order reactions.

x is the depth from the gas-side surface, L the oxide thickness, D the diffusivity and k the interface rate constant. Cs is the fixed nitridant concentration just inside the oxide surface. l = √(D/κ) is the capture length, with κ the bulk capture rate constant, so κ = D/l².

den stands for cosh(L/l) + (k·l/D)·sinh(L/l), and prof for the concentration at depth x, C(x) = Cs·[cosh((L − x)/l) + (k·l/D)·sinh((L − x)/l)]/den. Flux is positive towards the silicon.
-/

open Real

namespace NitridantDiffusionAndCaptureInAn

/-- For the concentration profile, the diffusive flux −D dC/dx at the interface x = L equals the interface reaction rate k·C(L). -/
theorem interface_flux_eq_reaction_rate (L l D k Cs : ℝ) (hL : 0 < L) (hl : 0 < l) (hD : 0 < D) (hk : 0 < k) (hCs : 0 < Cs) :
    (-D) * deriv (fun x ↦ Cs * (cosh ((L - x) / l) + k * l / D * sinh ((L - x) / l)) / (cosh (L / l) + k * l / D * sinh (L / l))) L = k * (Cs * (cosh ((L - L) / l) + k * l / D * sinh ((L - L) / l)) / (cosh (L / l) + k * l / D * sinh (L / l))) := by
  have hder : HasDerivAt (fun x ↦ Cs * (cosh ((L - x) / l) + k * l / D * sinh ((L - x) / l)) / (cosh (L / l) + k * l / D * sinh (L / l))) _ L :=
    (((((hasDerivAt_id' _).const_sub L).div_const l).cosh.fun_add ((((hasDerivAt_id' _).const_sub L).div_const l).sinh.const_mul (k * l / D))).const_mul Cs).div_const (cosh (L / l) + k * l / D * sinh (L / l))
  rw [hder.deriv]
  simp only [Real.sinh_eq, Real.cosh_eq, Real.tanh_eq_sinh_div_cosh]
  field_simp
  ring

/-- For the concentration profile, the diffusive flux −D dC/dx at the surface x = 0 is (D·Cs/l)·[sinh(L/l) + (k·l/D)·cosh(L/l)]/den. -/
theorem entering_flux_formula (L l D k Cs den : ℝ) (hL : 0 < L) (hl : 0 < l) (hD : 0 < D) (hk : 0 < k) (hCs : 0 < Cs)
    (eden : den = cosh (L / l) + k * l / D * sinh (L / l)) :
    (-D) * deriv (fun x ↦ Cs * (cosh ((L - x) / l) + k * l / D * sinh ((L - x) / l)) / (cosh (L / l) + k * l / D * sinh (L / l))) 0 = D * Cs / l * (sinh (L / l) + k * l / D * cosh (L / l)) / den := by
  subst eden
  have hder : HasDerivAt (fun x ↦ Cs * (cosh ((L - x) / l) + k * l / D * sinh ((L - x) / l)) / (cosh (L / l) + k * l / D * sinh (L / l))) _ 0 :=
    (((((hasDerivAt_id' _).const_sub L).div_const l).cosh.fun_add ((((hasDerivAt_id' _).const_sub L).div_const l).sinh.const_mul (k * l / D))).const_mul Cs).div_const (cosh (L / l) + k * l / D * sinh (L / l))
  rw [hder.deriv]
  ring

/-- The expression for the capture rate per unit area between the surface and depth x has the x-derivative (D/l²)·C(x), the local capture rate per unit volume. -/
theorem deriv_cumulative_capture_eq_local_capture_rate (x L l D k Cs den prof : ℝ) (hx : 0 < x) (hL : 0 < L) (hl : 0 < l) (hD : 0 < D)
    (hk : 0 < k) (hCs : 0 < Cs) (eden : den = cosh (L / l) + k * l / D * sinh (L / l))
    (eprof : prof = Cs * (cosh ((L - x) / l) + k * l / D * sinh ((L - x) / l)) / den) :
    deriv (fun x ↦ D * Cs / l * (sinh (L / l) - sinh ((L - x) / l) + k * l / D * (cosh (L / l) - cosh ((L - x) / l))) / (cosh (L / l) + k * l / D * sinh (L / l))) x = D / l ^ 2 * prof := by
  subst eprof eden
  have hder : HasDerivAt (fun x ↦ D * Cs / l * (sinh (L / l) - sinh ((L - x) / l) + k * l / D * (cosh (L / l) - cosh ((L - x) / l))) / (cosh (L / l) + k * l / D * sinh (L / l))) _ x :=
    ((((((hasDerivAt_id' _).const_sub L).div_const l).sinh.const_sub (sinh (L / l))).fun_add (((((hasDerivAt_id' _).const_sub L).div_const l).cosh.const_sub (cosh (L / l))).const_mul (k * l / D))).const_mul (D * Cs / l)).div_const (cosh (L / l) + k * l / D * sinh (L / l))
  rw [hder.deriv]
  ring

/-- The expression for the capture rate per unit area between the surface and depth x is zero at x = 0. -/
theorem cumulative_capture_at_surface_eq_zero (L l D k Cs : ℝ) (hL : 0 < L) (hl : 0 < l) (hD : 0 < D) (hk : 0 < k) (hCs : 0 < Cs) :
    D * Cs / l * (sinh (L / l) - sinh ((L - 0) / l) + k * l / D * (cosh (L / l) - cosh ((L - 0) / l))) / (cosh (L / l) + k * l / D * sinh (L / l)) = 0 := by
  ring

/-- At x = L, the expression for the capture rate per unit area between the surface and depth x equals (D·Cs/l)·[sinh(L/l) + (k·l/D)·(cosh(L/l) − 1)]/den. -/
theorem total_capture_rate_formula (L l D k Cs den : ℝ) (hL : 0 < L) (hl : 0 < l) (hD : 0 < D) (hk : 0 < k) (hCs : 0 < Cs)
    (eden : den = cosh (L / l) + k * l / D * sinh (L / l)) :
    D * Cs / l * (sinh (L / l) - sinh ((L - L) / l) + k * l / D * (cosh (L / l) - cosh ((L - L) / l))) / (cosh (L / l) + k * l / D * sinh (L / l)) = D * Cs / l * (sinh (L / l) + k * l / D * (cosh (L / l) - 1)) / den := by
  subst eden
  norm_num

end NitridantDiffusionAndCaptureInAn
